import Mathlib

/-!
# Vibration–rotation interaction and anharmonicity of a diatomic molecule

A diatomic molecule moves on one Born–Oppenheimer curve V = (w²/(4B))x²(1 + a1·x + a2·x² + …), with x = (r−rₑ)/rₑ and equilibrium bond length rₑ. Energies are wavenumbers: w is the harmonic constant ωₑ, B the equilibrium rotational constant Bₑ. Put x = lam·q, with lam² = 2B/w.

A model using two harmonic states, |0⟩ and |1⟩, gives the lower level's rotational constant Bm (its slope in J(J+1) at zero), with ss = √(1+9·a1²·lam²/8). This slope and the harmonic matrix elements are taken as given. The symbol shift is the leading anharmonic shift of the nonrotating level with vibrational quantum number v; b is β in the Morse curve D(1−exp(−βx))².

In the band v=0→1, with origin G, the lower and upper rotational terms are Ba·J(J+1) and Bb·J(J+1). R(J) and P(J) are the wavenumbers of the lines J→J+1 and J→J−1.
-/

open Real

namespace VibrationRotationInteractionAndAnharmonicityOf

/-- If the lower level of the two-state model has the rotational constant Bm = B[1 + 3·lam² − 3·lam²(1 − a1)/(2·ss)], then the model's vibration–rotation constant 2(B − Bm) equals 3·lam²·B[(1 − a1)/ss − 2]. -/
theorem two_state_vibration_rotation_constant (a1 lam B ss Bm : ℝ) (hlam : 0 < lam) (hB : 0 < B) (hne : 2 * ss ≠ 0) (hne1 : ss ≠ 0)
    (ess : ss = √(1 + 9 * a1 ^ 2 * lam ^ 2 / 8))
    (eBm : Bm = B * (1 + 3 * lam ^ 2 - 3 * lam ^ 2 * (1 - a1) / (2 * ss))) :
    2 * (B - Bm) = 3 * lam ^ 2 * B * ((1 - a1) / ss - 2) := by
  subst eBm ess
  ring

/-- The first-order term of the quartic potential and the second-order terms of the cubic potential, from the states v ± 1 and v ± 3, add up to B·a2[(3/2)(v + ½)² + 3/8] − ½B·a1²[(15/4)(v + ½)² + 7/16]. -/
theorem anharmonic_perturbation_terms_sum_to_level_shift (a1 a2 w B v shift : ℝ) (hw : 0 < w) (hB : 0 < B)
    (eshift : shift = B * a2 * (3 / 2 * (v + 1 / 2) ^ 2 + 3 / 8) - B * a1 ^ 2 / 2 * (15 / 4 * (v + 1 / 2) ^ 2 + 7 / 16)) :
    w / 2 * a2 * (2 * B / w) * (3 / 2 * (v + 1 / 2) ^ 2 + 3 / 8) + (w / 2 * a1) ^ 2 * (2 * B / w) * ((-9) * ((v + 1) / 2) ^ 3 / w + 9 * (v / 2) ^ 3 / w - (v + 1) * (v + 2) * (v + 3) / (24 * w) + v * (v - 1) * (v - 2) / (24 * w)) = shift := by
  subst eshift
  field_simp
  ring

/-- With the Morse coefficients a1 = −b and a2 = 7b²/12, the leading-order expression B(15·a1²/8 − 3·a2/2) for the anharmonicity constant ωₑxₑ equals B·b². -/
theorem morse_anharmonicity_constant (b B : ℝ) (hb : 0 < b) (hB : 0 < B) :
    B * (15 / 8 * (-b) ^ 2 - 3 / 2 * (7 * b ^ 2 / 12)) = B * b ^ 2 := by
  ring

/-- With rotational terms linear in J(J+1), the line difference R(0) − P(2) equals 6·Ba, six times the rotational constant of the level v = 0. -/
theorem r0_minus_p2_eq_six_times_lower_rotational_constant (Ba Bb G : ℝ) (hBa : 0 < Ba) (hBb : 0 < Bb) (hG : 0 < G) :
    G + Bb * (0 + 1) * (0 + 2) - Ba * 0 * (0 + 1) - (G + Bb * 2 * (2 - 1) - Ba * 2 * (2 + 1)) = 6 * Ba := by
  ring

/-- With rotational terms linear in J(J+1), the line difference R(1) − P(1) equals 6·Bb, six times the rotational constant of the level v = 1. -/
theorem r1_minus_p1_eq_six_times_upper_rotational_constant (Ba Bb G : ℝ) (hBa : 0 < Ba) (hBb : 0 < Bb) (hG : 0 < G) :
    G + Bb * (1 + 1) * (1 + 2) - Ba * 1 * (1 + 1) - (G + Bb * 1 * (1 - 1) - Ba * 1 * (1 + 1)) = 6 * Bb := by
  ring

end VibrationRotationInteractionAndAnharmonicityOf
